import Mathlib

/-!
# Oxygen vacancy fraction from the partition function of one site and of a pair of sites

An oxide under a metal gate has a plane of oxygen sites, each either filled or a doubly charged vacancy. Making a vacancy releases one oxygen atom to the gas and two electrons to the metal. In equilibrium at temperature T, x = exp(−G/kT) is the Boltzmann factor of one vacancy, where G is the free energy of a vacant site relative to a filled one and k is Boltzmann's constant. An independent site has the partition function Z = 1 + x. For a pair of sites whose two vacancies interact with energy J (positive for repulsion), y = exp(−J/kT) and Z = 1 + 2x + yx². The vacancy fraction of a cell of M sites is (x/M) d(ln Z)/dx. In the theorems, log is the natural logarithm, and deriv is the derivative with respect to x, with y held fixed.
-/

open Real

namespace OxygenVacancyFractionFromThePartition

/-- For a single site with Z = 1 + x and x > 0, the vacancy fraction x d(ln Z)/dx equals x/(1 + x). -/
theorem one_site_vacancy_fraction (x : ℝ) (hx : 0 < x) :
    x * deriv (fun x ↦ log (1 + x)) x = x / (1 + x) := by
  have hder : HasDerivAt (fun x ↦ log (1 + x)) _ x :=
    ((hasDerivAt_id' _).const_add 1).log (by positivity)
  rw [hder.deriv]
  ring

/-- For a pair of sites with Z = 1 + 2x + yx², x > 0 and y > 0, the vacancy fraction (x/2) d(ln Z)/dx, taken at fixed y, equals (x + yx²)/(1 + 2x + yx²). -/
theorem interacting_pair_vacancy_fraction (x y : ℝ) (hx : 0 < x) (hy : 0 < y) :
    x * deriv (fun x ↦ log (1 + 2 * x + y * x ^ 2)) x / 2 = (x + y * x ^ 2) / (1 + 2 * x + y * x ^ 2) := by
  have hder : HasDerivAt (fun x ↦ log (1 + 2 * x + y * x ^ 2)) _ x :=
    ((((hasDerivAt_id' _).const_mul 2).const_add 1).fun_add (((hasDerivAt_id' _).fun_pow 2).const_mul y)).log (by positivity)
  rw [hder.deriv]
  ring

end OxygenVacancyFractionFromThePartition
